import Mathlib

/-!
# Autocatalytic epoxy cure: conversion curve and sensitivity of the rate-peak time

An epoxy resin cures isothermally. Its conversion a is assumed to obey da/dt = (k₁ + k₂a)(1 − a) with a(0) = 0 and constant k₁, k₂ > 0. Hydroxyl groups present at the start set k₁; those formed during cure act through k₂a.

In the theorems, u is k₁, v is k₂, and tau is the time. A is the conversion at time tau, given by the conversion curve (1 − exp(−(u + v)·tau)) / (1 + (v/u)·exp(−(u + v)·tau)). The symbol x is the conversion taken as an independent variable, so the cure rate is (u + v·x)(1 − x). P stands for ln(v/u)/(u + v); for v > u this is the time at which the cure rate peaks. The logarithmic sensitivities of P to the rate constants are (u/P)·∂P/∂u at fixed v and (v/P)·∂P/∂v at fixed u. In Lean, log is the natural logarithm.
-/

open Real

namespace AutocatalyticEpoxyCureConversionCurveAnd

/-- At every positive time, the time derivative of the conversion curve equals (u + v·A)(1 − A), where A is the conversion at that time. -/
theorem conversion_curve_satisfies_rate_law (u v tau A : ℝ) (hu : 0 < u) (hv : 0 < v) (htau : 0 < tau)
    (eA : A = (1 - exp ((-(u + v)) * tau)) / (1 + v / u * exp ((-(u + v)) * tau))) :
    deriv (fun tau ↦ (1 - exp ((-(u + v)) * tau)) / (1 + v / u * exp ((-(u + v)) * tau))) tau = (u + v * A) * (1 - A) := by
  subst eA
  have hder : HasDerivAt (fun tau ↦ (1 - exp ((-(u + v)) * tau)) / (1 + v / u * exp ((-(u + v)) * tau))) _ tau :=
    (((hasDerivAt_id' _).const_mul (-(u + v))).exp.const_sub 1).fun_div ((((hasDerivAt_id' _).const_mul (-(u + v))).exp.const_mul (v / u)).const_add 1) (by positivity)
  rw [hder.deriv]
  field_simp
  ring

/-- The conversion curve has the value 0 at time zero. -/
theorem conversion_curve_starts_at_zero (u v : ℝ) (hu : 0 < u) (hv : 0 < v) :
    (1 - exp ((-(u + v)) * 0)) / (1 + v / u * exp ((-(u + v)) * 0)) = 0 := by
  norm_num

/-- At a positive conversion x, the derivative of the cure rate (u + v·x)(1 − x) with respect to x is v − u − 2v·x. -/
theorem cure_rate_derivative_wrt_conversion (u v x : ℝ) (hu : 0 < u) (hv : 0 < v) (hx : 0 < x) :
    deriv (fun x ↦ (u + v * x) * (1 - x)) x = v - u - 2 * v * x := by
  have hder : HasDerivAt (fun x ↦ (u + v * x) * (1 - x)) _ x :=
    (((hasDerivAt_id' _).const_mul v).const_add u).fun_mul ((hasDerivAt_id' _).const_sub 1)
  rw [hder.deriv]
  ring

/-- Where the peak-time expression P = ln(v/u)/(u + v) is nonzero, its logarithmic sensitivity to u at fixed v is −1/ln(v/u) − u/(u + v). -/
theorem peak_time_log_sensitivity_to_k1 (u v P : ℝ) (hu : 0 < u) (hv : 0 < v) (hne : P ≠ 0) (hne1 : log (v / u) ≠ 0)
    (eP : P = log (v / u) / (u + v)) :
    u * deriv (fun u ↦ log (v / u) / (u + v)) u / P = (-1) / log (v / u) - u / (u + v) := by
  subst eP
  have hder : HasDerivAt (fun u ↦ log (v / u) / (u + v)) _ u :=
    (((hasDerivAt_const _ v).fun_div (hasDerivAt_id' _) (by positivity)).log (by positivity)).fun_div ((hasDerivAt_id' _).add_const v) (by positivity)
  rw [hder.deriv]
  field_simp
  ring

/-- Where the peak-time expression P = ln(v/u)/(u + v) is nonzero, its logarithmic sensitivity to v at fixed u is 1/ln(v/u) − v/(u + v). -/
theorem peak_time_log_sensitivity_to_k2 (u v P : ℝ) (hu : 0 < u) (hv : 0 < v) (hne : P ≠ 0) (hne1 : log (v / u) ≠ 0)
    (eP : P = log (v / u) / (u + v)) :
    v * deriv (fun v ↦ log (v / u) / (u + v)) v / P = 1 / log (v / u) - v / (u + v) := by
  subst eP
  have hder : HasDerivAt (fun v ↦ log (v / u) / (u + v)) _ v :=
    (((hasDerivAt_id' _).div_const u).log (by positivity)).fun_div ((hasDerivAt_id' _).const_add u) (by positivity)
  rw [hder.deriv]
  field_simp

end AutocatalyticEpoxyCureConversionCurveAnd
